import Mathlib

/-!
# Controller request during saturation with back-calculation

A proportional-integral controller with back-calculation requests power from a heater. The delivered power stays at its limit us, and the control error er (setpoint minus temperature) is constant. The request is kp·er plus the integral part, where kp is the proportional gain. The integral part changes at the rate kp·er/ti plus the back-calculation term, which is us minus the request, divided by tt. Here ti is the integral time and tt the tracking time. Time t is counted from an instant in saturation at which the request is vz. The value approached at long times is vlim = us + kp·er·tt/ti, and vsol = vlim + (vz − vlim)·exp(−t/tt) is the request at time t.
-/

open Real

namespace ControllerRequestDuringSaturationWithBack

/-- At any time t > 0, the time derivative of the exponential formula for the request equals kp·er/ti + (us − vsol)/tt, the sum of the integral action and the back-calculation term. -/
theorem saturated_request_satisfies_rate_equation (kp ti tt t er us vz vlim vsol : ℝ) (hkp : 0 < kp) (hti : 0 < ti) (htt : 0 < tt)
    (ht : 0 < t) (evlim : vlim = us + kp * er * tt / ti)
    (evsol : vsol = vlim + (vz - vlim) * exp ((-t) / tt)) :
    deriv (fun t ↦ us + kp * er * tt / ti + (vz - (us + kp * er * tt / ti)) * exp ((-t) / tt)) t = kp * er / ti + (us - vsol) / tt := by
  subst evsol evlim
  have hder : HasDerivAt (fun t ↦ us + kp * er * tt / ti + (vz - (us + kp * er * tt / ti)) * exp ((-t) / tt)) _ t :=
    (((hasDerivAt_id' _).fun_neg.div_const tt).exp.const_mul (vz - (us + kp * er * tt / ti))).const_add (us + kp * er * tt / ti)
  rw [hder.deriv]
  field_simp
  ring

/-- At time zero, the exponential formula for the request gives the initial request vz. -/
theorem saturated_request_at_time_zero (kp ti tt er us vz : ℝ) (hkp : 0 < kp) (hti : 0 < ti) (htt : 0 < tt) :
    us + kp * er * tt / ti + (vz - (us + kp * er * tt / ti)) * exp ((-0) / tt) = vz := by
  norm_num

end ControllerRequestDuringSaturationWithBack
